import Mathlib

/-!
# Silicon deposition and etching in an equilibrium SiCl₄/H₂ flow

SiCl₄ and H₂ pass over pure solid silicon at total pressure P. The leaving gas is ideal, contains only H₂, HCl and SiCl₂, and is at equilibrium: Si + 2 HCl ⇌ SiCl₂ + H₂, with constant K.

With H₂ in large excess, x is the SiCl₄ partial pressure in the feed and k = K/P. The atom balances give the silicon deposit (√(1+32kx)−1)/(8k) − x, expressed as the partial pressure of equally many moles of gas. Negative values mean etching.

With H₂ consumption included, u is the HCl/H₂ ratio in the leaving gas. Per mole of H₂ fed, the balances give (u+2Ku²)/(4(1+u/2)) moles of SiCl₄ fed and (u−2Ku²)/(4(1+u/2)) moles of silicon deposited. In the last two theorems, 1/(2u) stands for K.

The theorems take these expressions as given.
-/

open Real

namespace SiliconDepositionAndEtchingInAn

/-- In excess H₂, the derivative of the silicon deposit with respect to the SiCl₄ feed pressure x is 2/√(1 + 32kx) − 1, for positive x and k. -/
theorem deposit_derivative_wrt_feed_pressure (x k : ℝ) (hx : 0 < x) (hk : 0 < k) :
    deriv (fun x ↦ (√(1 + 32 * k * x) - 1) / (8 * k) - x) x = 2 / √(1 + 32 * k * x) - 1 := by
  have hder : HasDerivAt (fun x ↦ (√(1 + 32 * k * x) - 1) / (8 * k) - x) _ x :=
    ((((((hasDerivAt_id' _).const_mul (32 * k)).const_add 1).sqrt (by positivity)).sub_const 1).div_const (8 * k)).fun_sub (hasDerivAt_id' _)
  rw [hder.deriv]
  field_simp
  ring

/-- In excess H₂, the derivative of the deposit with respect to the feed pressure vanishes at the feed pressure 3/(32k). -/
theorem deposit_stationary_at_feed_three_over_32k (k : ℝ) (hk : 0 < k) :
    deriv (fun x ↦ (√(1 + 32 * k * x) - 1) / (8 * k) - x) (3 / (32 * k)) = 0 := by
  have hder : HasDerivAt (fun x ↦ (√(1 + 32 * k * x) - 1) / (8 * k) - x) _ (3 / (32 * k)) :=
    ((((((hasDerivAt_id' _).const_mul (32 * k)).const_add 1).sqrt (by positivity)).sub_const 1).div_const (8 * k)).fun_sub (hasDerivAt_id' _)
  rw [hder.deriv]
  field_simp
  ring

/-- In excess H₂, the deposit at the feed pressure 3/(32k) is 1/(32k), which is one third of the silicon fed. -/
theorem deposit_at_stationary_feed_eq_one_over_32k (k : ℝ) (hk : 0 < k) :
    (√(1 + 32 * k * (3 / (32 * k))) - 1) / (8 * k) - 3 / (32 * k) = 1 / (32 * k) := by
  field_simp
  ring

/-- In excess H₂, the net deposit is zero at the feed pressure 1/(4k). -/
theorem deposit_zero_at_feed_one_over_4k (k : ℝ) (hk : 0 < k) :
    (√(1 + 32 * k * (1 / (4 * k))) - 1) / (8 * k) - 1 / (4 * k) = 0 := by
  field_simp
  ring

/-- With H₂ consumption included, the net silicon deposited per mole of H₂ fed is zero when the HCl/H₂ ratio u satisfies K = 1/(2u). -/
theorem deposit_zero_with_hydrogen_consumption (u : ℝ) (hu : 0 < u) :
    (u - 2 * (1 / (2 * u)) * u ^ 2) / (4 * (1 + u / 2)) = 0 := by
  field_simp
  ring

/-- With H₂ consumption included, the molar SiCl₄/H₂ ratio in the feed equals u/(2 + u) when the HCl/H₂ ratio u satisfies K = 1/(2u). -/
theorem feed_ratio_at_zero_deposit_with_hydrogen_consumption (u : ℝ) (hu : 0 < u) :
    (u + 2 * (1 / (2 * u)) * u ^ 2) / (4 * (1 + u / 2)) = u / (2 + u) := by
  field_simp
  ring

end SiliconDepositionAndEtchingInAn
